import Mathlib

/-!
# The Yeh–Berkowitz slab term: pair sum, force and a polarisable slab

A three-dimensional Ewald sum repeats a slab of cell area As along its normal with period Ls (Gaussian units). Charges q1, q2, q3 at heights z1, z2, z3 have moments Qt = Σqᵢ, Mt = Σqᵢzᵢ, St = Σqᵢzᵢ². A unit charge's laterally averaged potential at relative height z, isolated slab minus repeated slab, is taken as −2π(z² + Ls²/6)/(As·Ls). Ut is the Yeh–Berkowitz slab term correcting the energy.

An isolated, neutral, laterally uniform, polarisable slab with normal dipole Ms has energy 2π(Ms − M0s)²/(As·ls), with equilibrium dipole M0s and response length ls. Here ws is the period minus ls, not the vacuum gap. Subtracting the slab term 2πMs²/(As(ls + ws)) gives the uncorrected energy.

In a double layer, q1 lies hs above −q1, and the origin lies ts above their midplane.
-/

open Real

namespace TheYehBerkowitzSlabTermPair

/-- For three charges, half the sum of −2πqᵢqⱼ((zᵢ − zⱼ)² + Ls²/6)/(As·Ls) over all i and j, including i = j, equals the slab term Ut = 2π(Mt² − Qt·St − Qt²Ls²/12)/(As·Ls). -/
theorem three_charge_pair_sum_eq_slab_term (Ls As q1 q2 q3 z1 z2 z3 Qt Mt St Ut : ℝ) (hLs : 0 < Ls) (hAs : 0 < As)
    (eQt : Qt = q1 + q2 + q3) (eMt : Mt = q1 * z1 + q2 * z2 + q3 * z3)
    (eSt : St = q1 * z1 ^ 2 + q2 * z2 ^ 2 + q3 * z3 ^ 2)
    (eUt : Ut = 2 * π * (Mt ^ 2 - Qt * St - Qt ^ 2 * Ls ^ 2 / 12) / (As * Ls)) :
    (-π) * (2 * (q1 * q2 * (z1 - z2) ^ 2 + q1 * q3 * (z1 - z3) ^ 2 + q2 * q3 * (z2 - z3) ^ 2) + Qt ^ 2 * Ls ^ 2 / 6) / (As * Ls) = Ut := by
  subst eUt eSt eMt eQt
  ring

/-- At Ms = M0s(ls + ws)/ws, the energy of the isolated polarisable slab and the slab term have the same derivative with respect to Ms, so their difference, the uncorrected energy, is stationary there. -/
theorem uncorrected_energy_stationary_at_enhanced_dipole (As ws ls M0s : ℝ) (hAs : 0 < As) (hws : 0 < ws) (hls : 0 < ls) (hM0s : 0 < M0s) :
    deriv (fun Ms ↦ 2 * π * (Ms - M0s) ^ 2 / (As * ls)) (M0s * (ls + ws) / ws) = deriv (fun Ms ↦ 2 * π * Ms ^ 2 / (As * (ls + ws))) (M0s * (ls + ws) / ws) := by
  have hder1 : HasDerivAt (fun Ms ↦ 2 * π * (Ms - M0s) ^ 2 / (As * ls)) _ (M0s * (ls + ws) / ws) :=
    ((((hasDerivAt_id' _).sub_const M0s).fun_pow 2).const_mul (2 * π)).div_const (As * ls)
  have hder2 : HasDerivAt (fun Ms ↦ 2 * π * Ms ^ 2 / (As * (ls + ws))) _ (M0s * (ls + ws) / ws) :=
    (((hasDerivAt_id' _).fun_pow 2).const_mul (2 * π)).div_const (As * (ls + ws))
  rw [hder1.deriv, hder2.deriv]
  field_simp
  ring

/-- At the dipole Ms = M0s(ls + ws)/ws, the uncorrected energy of the polarisable slab equals −2πM0s²/(As·ws). -/
theorem uncorrected_energy_at_enhanced_dipole (As ws ls M0s : ℝ) (hAs : 0 < As) (hws : 0 < ws) (hls : 0 < ls) (hM0s : 0 < M0s) :
    2 * π * (M0s * (ls + ws) / ws - M0s) ^ 2 / (As * ls) - 2 * π * (M0s * (ls + ws) / ws) ^ 2 / (As * (ls + ws)) = (-2) * π * M0s ^ 2 / (As * ws) := by
  field_simp
  ring

/-- For three charges with any net charge Qt, the normal force of the slab term on q1, minus its derivative with respect to z1, is −4πq1(Mt − Qt·z1)/(As·Ls). -/
theorem slab_term_normal_force_with_net_charge (Ls As q1 q2 q3 z1 z2 z3 Mt Qt : ℝ) (hLs : 0 < Ls) (hAs : 0 < As)
    (eMt : Mt = q1 * z1 + q2 * z2 + q3 * z3) (eQt : Qt = q1 + q2 + q3) :
    -deriv (fun z1 ↦ 2 * π * ((q1 * z1 + q2 * z2 + q3 * z3) ^ 2 - (q1 + q2 + q3) * (q1 * z1 ^ 2 + q2 * z2 ^ 2 + q3 * z3 ^ 2) - (q1 + q2 + q3) ^ 2 * Ls ^ 2 / 12) / (As * Ls)) z1 = (-4) * π * q1 * (Mt - Qt * z1) / (As * Ls) := by
  subst eQt eMt
  have hder : HasDerivAt (fun z1 ↦ 2 * π * ((q1 * z1 + q2 * z2 + q3 * z3) ^ 2 - (q1 + q2 + q3) * (q1 * z1 ^ 2 + q2 * z2 ^ 2 + q3 * z3 ^ 2) - (q1 + q2 + q3) ^ 2 * Ls ^ 2 / 12) / (As * Ls)) _ z1 :=
    ((((((((hasDerivAt_id' _).const_mul q1).add_const (q2 * z2)).add_const (q3 * z3)).fun_pow 2).fun_sub ((((((hasDerivAt_id' _).fun_pow 2).const_mul q1).add_const (q2 * z2 ^ 2)).add_const (q3 * z3 ^ 2)).const_mul (q1 + q2 + q3))).sub_const ((q1 + q2 + q3) ^ 2 * Ls ^ 2 / 12)).const_mul (2 * π)).div_const (As * Ls)
  rw [hder.deriv]
  ring

/-- A double layer with q1 at height −ts + hs/2 and −q1 at height −ts − hs/2 has the second moment Σqᵢzᵢ² = −2·q1·hs·ts, which is −2ts times its dipole q1·hs. -/
theorem double_layer_second_moment (hs ts q1 : ℝ) (hhs : 0 < hs) (hts : 0 < ts) :
    q1 * ((-ts) + hs / 2) ^ 2 - q1 * ((-ts) - hs / 2) ^ 2 = (-2) * q1 * hs * ts := by
  ring

end TheYehBerkowitzSlabTermPair
